import Mathlib

/-!
# Local field and surface-enhanced Raman scattering at a quasi-static sphere

A sphere of radius a, in a medium of relative permittivity em, lies in a uniform field E₀, treated electrostatically. Its relative permittivity ee is taken real and positive here, and g = (ee − em)/(ee + 2·em). With r the distance from the centre and th the angle from the field, the potential divided by E₀ is −(1 − g)·r·cos th inside and −(r − g·a³/r²)·cos th outside. On the surface, the sphere multiplies the applied field's normal part by 1 + 2g and its tangential part by 1 − g.

The last theorem concerns an absorbing sphere at the dipole resonance, with complex permittivity −2·em + i·v. For a point-dipole molecule on the surface at a pole, with laser and detected polarizations along the normal and zero Raman shift, the Raman enhancement |1 + 2g|⁴ is then (9 + (6·em/v)²)², which is taken as given.
-/

open Real

namespace LocalFieldAndSurfaceEnhancedRaman

/-- At r = a the outside potential equals the inside potential −(1 − g)·a·cos th, both divided by E₀, with g = (ee − em)/(ee + 2·em). -/
theorem potential_continuous_at_surface (a em ee th : ℝ) (ha : 0 < a) (hem : 0 < em) (hee : 0 < ee) (hth : 0 < th) :
    (-(a - (ee - em) / (ee + 2 * em) * a ^ 3 / a ^ 2)) * cos th = (-(1 - (ee - em) / (ee + 2 * em))) * a * cos th := by
  field_simp

/-- The tangential field −(1/r)·∂Φ/∂th of the outside potential Φ, in units of E₀, equals −(1 − g·a³/r³)·sin th. -/
theorem tangential_field_outside_sphere (r a em ee th g : ℝ) (hr : 0 < r) (ha : 0 < a) (hem : 0 < em) (hee : 0 < ee)
    (hth : 0 < th) (eg : g = (ee - em) / (ee + 2 * em)) :
    (-deriv (fun th ↦ (-(r - (ee - em) / (ee + 2 * em) * a ^ 3 / r ^ 2)) * cos th) th) / r = (-(1 - g * a ^ 3 / r ^ 3)) * sin th := by
  subst eg
  have hder : HasDerivAt (fun th ↦ (-(r - (ee - em) / (ee + 2 * em) * a ^ 3 / r ^ 2)) * cos th) _ th :=
    (hasDerivAt_id' _).cos.const_mul (-(r - (ee - em) / (ee + 2 * em) * a ^ 3 / r ^ 2))
  rw [hder.deriv]
  field_simp

/-- The normal field factor on the surface, 1 + 2g, equals 3·ee/(ee + 2·em). -/
theorem normal_field_factor_on_surface (em ee g : ℝ) (hem : 0 < em) (hee : 0 < ee) (eg : g = (ee - em) / (ee + 2 * em)) :
    1 + 2 * g = 3 * ee / (ee + 2 * em) := by
  subst eg
  field_simp
  ring

/-- The tangential field factor on the surface, 1 − g, equals 3·em/(ee + 2·em). -/
theorem tangential_field_factor_on_surface (em ee g : ℝ) (hem : 0 < em) (hee : 0 < ee) (eg : g = (ee - em) / (ee + 2 * em)) :
    1 - g = 3 * em / (ee + 2 * em) := by
  subst eg
  field_simp
  ring

/-- The expression (9 + (6·em/v)²)² for the pole enhancement at resonance equals (6·em/v)⁴ times (1 + (v/(2·em))²)², where v > 0 is the imaginary part of the sphere's permittivity. -/
theorem resonant_pole_enhancement_factorization (em v : ℝ) (hem : 0 < em) (hv : 0 < v) :
    (9 + (6 * em / v) ^ 2) ^ 2 = (6 * em / v) ^ 4 * (1 + (v / (2 * em)) ^ 2) ^ 2 := by
  field_simp
  ring

end LocalFieldAndSurfaceEnhancedRaman
